import Mathlib

/-!
# Sum and difference of the transverse Känzig–Cohen g values of a ²Π radical

A diatomic ²Π radical, with bond along z, occupies an orthorhombic site in a weak magnetic field. The crystal field puts the state with the unpaired electron in π orbital y above that for x by Ds. A ²Σ state lies E above the lowest Kramers doublet. The theorems assume the Känzig–Cohen formulas for this doublet's g values along x and y, kx and ky, which keep the Σ admixture to first order.

Here gs is the free-spin g value, and et is +1 for π³ and −1 for π¹ (any real number in the theorems). With axial and transverse spin–orbit constants ζ∥ and ζ⊥, lam = ζ∥ − et·ζ⊥²/(2E) is the π pair's effective spin–orbit constant, and Ws = √(lam² + Ds²) its effective splitting. The admixture parameter is rs = b·ζ⊥/E, with b the π–σ matrix element of orbital angular momentum in units of ħ.
-/

open Real

namespace SumAndDifferenceOfTheTransverse

/-- The two transverse Känzig–Cohen g values add up to kx + ky = 2·(gs + et·rs)·Ds/Ws. -/
theorem transverse_g_sum (et Ds lam gs rs Ws kx ky : ℝ) (hDs : 0 < Ds) (hlam : 0 < lam) (hgs : 0 < gs)
    (hrs : 0 < rs) (eWs : Ws = √(lam ^ 2 + Ds ^ 2))
    (ekx : kx = gs * Ds / Ws + et * rs * ((Ds + et * lam) / Ws - 1))
    (eky : ky = gs * Ds / Ws + et * rs * ((Ds - et * lam) / Ws + 1)) :
    kx + ky = 2 * (gs + et * rs) * Ds / Ws := by
  subst eky ekx eWs
  ring

/-- The two transverse Känzig–Cohen g values differ by ky − kx = 2·et·rs·(1 − et·lam/Ws), which is proportional to the Σ admixture parameter rs. -/
theorem transverse_g_difference (et Ds lam gs rs Ws kx ky : ℝ) (hDs : 0 < Ds) (hlam : 0 < lam) (hgs : 0 < gs)
    (hrs : 0 < rs) (eWs : Ws = √(lam ^ 2 + Ds ^ 2))
    (ekx : kx = gs * Ds / Ws + et * rs * ((Ds + et * lam) / Ws - 1))
    (eky : ky = gs * Ds / Ws + et * rs * ((Ds - et * lam) / Ws + 1)) :
    ky - kx = 2 * et * rs * (1 - et * lam / Ws) := by
  subst eky ekx eWs
  ring

end SumAndDifferenceOfTheTransverse
